import Mathlib

/-!
# Dirac oscillator with a cubic term in the coupling: first-order level shifts

A Dirac oscillator has the radial coupling W = (ħ/b)w, where w = x+s·x³, s is the cubic coefficient, x = r/b and b = √(ħ/(mω)). The upper component's reduced radial function obeys −u″+[ℓ(ℓ+1)/x²+w²−dw/dx+2κw/x]u = εu, with ε = (E²−m²c⁴)/(mc²ħω). Here ell is the orbital quantum number ℓ, jj the total angular momentum j, and n the number of nodes. kap is κ, equal to −(ℓ+1) for j=ℓ+½ and ℓ for j=ℓ−½. For s=0, ε = 4N, with N=n and N=n+j+1 respectively. In these unperturbed states, nu is ν = ⟨x²⟩ = 2n+ℓ+3/2 and m4 is ⟨x⁴⟩. The one-dimensional analogue is −u″+(w²−dw/dx)u = εu on the whole line.

Taken as given are these equations, first-order perturbation theory in s, the Laguerre recurrence for x²|n⟩, and the one-dimensional oscillator's moments. The theorems treat n, ell and jj as positive real numbers.
-/

open Real

namespace DiracOscillatorWithACubicTerm

/-- For w = x + s·x³ with x > 0 and s > 0, the coupling terms w² − dw/dx + 2κw/x of the radial equation equal the harmonic part x² + 2κ − 1 plus the perturbation s[2x⁴ + (2κ − 3)x²] + s²x⁶. -/
theorem cubic_coupling_potential_expansion (x s kap w : ℝ) (hx : 0 < x) (hs : 0 < s) (ew : w = x + s * x ^ 3) :
    w ^ 2 - deriv (fun x ↦ x + s * x ^ 3) x + 2 * kap * w / x = x ^ 2 + 2 * kap - 1 + s * (2 * x ^ 4 + (2 * kap - 3) * x ^ 2) + s ^ 2 * x ^ 6 := by
  subst ew
  have hder : HasDerivAt (fun x ↦ x + s * x ^ 3) _ x :=
    (hasDerivAt_id' _).fun_add (((hasDerivAt_id' _).fun_pow 3).const_mul s)
  rw [hder.deriv]
  field_simp
  ring

/-- With ν = 2n + ℓ + 3/2, the squares of the three Laguerre recurrence coefficients of x²|n⟩ sum to ½[3ν² − ℓ(ℓ+1) + ¾], the closed form of ⟨x⁴⟩. -/
theorem fourth_moment_from_recurrence_coefficients (n ell nu m4 : ℝ) (hn : 0 < n) (hell : 0 < ell) (enu : nu = 2 * n + ell + 3 / 2)
    (em4 : m4 = (3 * nu ^ 2 - ell * (ell + 1) + 3 / 4) / 2) :
    nu ^ 2 + n * (n + ell + 1 / 2) + (n + 1) * (n + ell + 3 / 2) = m4 := by
  subst em4 enu
  ring

/-- For j = ℓ + ½ and κ = −(ℓ+1), inserting the radial moments into 2⟨x⁴⟩ + (2κ − 3)⟨x²⟩, the coefficient of s in ε, gives 4n(3n + 2j + 1). -/
theorem first_order_coefficient_for_j_eq_l_plus_half (n jj : ℝ) (hn : 0 < n) (hjj : 0 < jj) :
    2 * ((3 * (2 * n + (jj - 1 / 2) + 3 / 2) ^ 2 - (jj - 1 / 2) * (jj - 1 / 2 + 1) + 3 / 4) / 2) + ((-2) * (jj - 1 / 2 + 1) - 3) * (2 * n + (jj - 1 / 2) + 3 / 2) = 4 * n * (3 * n + 2 * jj + 1) := by
  ring

/-- For j = ℓ − ½ and κ = ℓ, inserting the radial moments into 2⟨x⁴⟩ + (2κ − 3)⟨x²⟩, the coefficient of s in ε, gives 4(n + j + 1)(3n + j + 2). -/
theorem first_order_coefficient_for_j_eq_l_minus_half (n jj : ℝ) (hn : 0 < n) (hjj : 0 < jj) :
    2 * ((3 * (2 * n + (jj + 1 / 2) + 3 / 2) ^ 2 - (jj + 1 / 2) * (jj + 1 / 2 + 1) + 3 / 4) / 2) + (2 * (jj + 1 / 2) - 3) * (2 * n + (jj + 1 / 2) + 3 / 2) = 4 * (n + jj + 1) * (3 * n + jj + 2) := by
  ring

/-- With N = n and κ = −j − ½, the expression 4N(3N − 2κ) equals 4n(3n + 2j + 1), the first-order coefficient for j = ℓ + ½. -/
theorem unified_coefficient_matches_j_eq_l_plus_half (n jj : ℝ) (hn : 0 < n) (hjj : 0 < jj) :
    4 * n * (3 * n - 2 * ((-jj) - 1 / 2)) = 4 * n * (3 * n + 2 * jj + 1) := by
  ring

/-- With N = n + j + 1 and κ = j + ½, the expression 4N(3N − 2κ) equals 4(n + j + 1)(3n + j + 2), the first-order coefficient for j = ℓ − ½. -/
theorem unified_coefficient_matches_j_eq_l_minus_half (n jj : ℝ) (hn : 0 < n) (hjj : 0 < jj) :
    4 * (n + jj + 1) * (3 * (n + jj + 1) - 2 * (jj + 1 / 2)) = 4 * (n + jj + 1) * (3 * n + jj + 2) := by
  ring

/-- With the one-dimensional moments ⟨x²⟩ = n + ½ and ⟨x⁴⟩ = ¾(2n² + 2n + 1), the coefficient of s in ε, 2⟨x⁴⟩ − 3⟨x²⟩, equals 3n². -/
theorem first_order_coefficient_in_one_dimension (n : ℝ) (hn : 0 < n) :
    2 * (3 / 4) * (2 * n ^ 2 + 2 * n + 1) - 3 * (n + 1 / 2) = 3 * n ^ 2 := by
  ring

end DiracOscillatorWithACubicTerm
